import Mathlib

/-!
# Electron current and carrier injection in a p-i-n diode with impact ionisation

In the i layer of a reverse-biased p-i-n diode, electrons drift towards +x and holes towards −x, and both create electron-hole pairs by impact ionisation. The field is uniform and the currents are steady; recombination, thermal generation and the space charge of the moving carriers are neglected. The layer runs from x = 0 at the p side to x = w at the n side. An electron creates al pairs per unit length of drift and a hole creates be, with al ≠ be. All currents are magnitudes of current densities: J1 is the electron current injected at x = 0, J2 the hole current injected at x = w, and jn the electron current at position x. The total current, electrons plus holes, is the same at every x; it is called Jt in general and Jsol when expressed through J1 and J2.
-/

open Real

namespace ElectronCurrentAndCarrierInjectionIn

/-- The electron current profile jn = (J1 + be·Jt/(al − be))·exp((al − be)·x) − be·Jt/(al − be) satisfies the steady-state ionisation equation: its derivative with respect to x is (al − be)·jn + be·Jt. -/
theorem electron_current_profile_satisfies_ionisation_equation (x al be J1 Jt jn : ℝ) (hx : 0 < x) (hal : 0 < al) (hbe : 0 < be) (hJ1 : 0 < J1)
    (hJt : 0 < Jt) (hne : al - be ≠ 0)
    (ejn : jn = (J1 + be * Jt / (al - be)) * exp ((al - be) * x) - be * Jt / (al - be)) :
    deriv (fun x ↦ (J1 + be * Jt / (al - be)) * exp ((al - be) * x) - be * Jt / (al - be)) x = (al - be) * jn + be * Jt := by
  subst ejn
  have hder : HasDerivAt (fun x ↦ (J1 + be * Jt / (al - be)) * exp ((al - be) * x) - be * Jt / (al - be)) _ x :=
    (((hasDerivAt_id' _).const_mul (al - be)).exp.const_mul (J1 + be * Jt / (al - be))).sub_const (be * Jt / (al - be))
  rw [hder.deriv]
  field_simp
  ring

/-- Let the total current be Jsol = (J1·exp((al − be)·w) + J2) / (1 − be·(exp((al − be)·w) − 1)/(al − be)), with nonzero denominator. Then the electron current profile takes the value Jsol − J2 at x = w, as the injected hole current J2 requires. -/
theorem total_current_satisfies_hole_injection_condition (w al be J1 J2 Jsol : ℝ) (hw : 0 < w) (hal : 0 < al) (hbe : 0 < be) (hJ1 : 0 < J1)
    (hJ2 : 0 < J2) (hne : 1 - be * (exp ((al - be) * w) - 1) / (al - be) ≠ 0)
    (hne1 : al - be ≠ 0)
    (eJsol : Jsol = (J1 * exp ((al - be) * w) + J2) / (1 - be * (exp ((al - be) * w) - 1) / (al - be))) :
    (J1 + be * Jsol / (al - be)) * exp ((al - be) * w) - be * Jsol / (al - be) = Jsol - J2 := by
  subst eJsol
  grind

end ElectronCurrentAndCarrierInjectionIn
